import Mathlib

/-!
# Diffusion along a grain boundary with leakage into the grains

Boron enters polycrystalline silicon at a surface held at constant concentration c₀, diffuses down a plane grain boundary perpendicular to the surface and leaks into the two adjoining grains. Storage in the boundary is neglected. The excess concentration in the grain, relative to uptake without the boundary, is Laplace-transformed in time (variable p) and sine-transformed in depth.

k is the wavenumber of the sine transform, and q = √(k² + p/D) is the decay constant of the transformed excess with distance from the boundary. U is the value of this transformed excess at the boundary, divided by c₀/D. b = 2D/(s δ D_b), where D and D_b are the diffusivities in grain and boundary, δ is the boundary width and s the segregation factor, the ratio of boundary to adjacent grain concentration.
-/

open Real

namespace DiffusionAlongAGrainBoundaryWith

/-- The amplitude U = k/(q²(k² + bq)) satisfies the transformed condition at the grain boundary, −k²U + k/q² − bqU = 0. -/
theorem excess_amplitude_satisfies_boundary_condition (k q b U : ℝ) (hk : 0 < k) (hq : 0 < q) (hb : 0 < b)
    (eU : U = k / (q ^ 2 * (k ^ 2 + b * q))) :
    (-k ^ 2) * U + k / q ^ 2 - b * q * U = 0 := by
  subst eU
  field_simp
  ring

/-- The term k²/(q³(k² + bq)), which is integrated over k to obtain the reduction in uptake through the grain surfaces, equals 1/q³ minus b/(q²(k² + bq)). -/
theorem surface_uptake_reduction_integrand_split (k q b : ℝ) (hk : 0 < k) (hq : 0 < q) (hb : 0 < b) :
    1 / q ^ 3 - b / (q ^ 2 * (k ^ 2 + b * q)) = k ^ 2 / (q ^ 3 * (k ^ 2 + b * q)) := by
  field_simp
  ring

end DiffusionAlongAGrainBoundaryWith
